import Mathlib

/-!
# Charge-transition level and screened ionisation of a donor–partner pair in silicon

A donor in silicon, such as Cr, is paired with a charged partner, such as the acceptor B. Ionisation takes the donor's charge number from qs − 1 to qs; the partner keeps zs. Fm and Fq are the donor's formation energies before and after this step, and FB is the partner's, all without their Fermi-level terms. Bm and Bq are the energies released on pairing, and eAB is the pair's level, measured from the valence-band top.

For screening, the charges are points at distance rs in a linear Debye–Hückel medium at fixed temperature. ks is the inverse screening length and Cs = e²/(4πε_rε₀). Wm and Wq, before and after ionisation, each sum the free energies of the two charges' own screening clouds and their screened mutual energy. The released electron's own cloud contributes −Cs·ks/2.
-/

open Real

namespace ChargeTransitionLevelAndScreenedIonisation

/-- Let the pair's level be the isolated donor's level Fm − Fq plus the change Bq − Bm in pairing energy. With the Fermi level there, the pair has the same formation energy before and after the donor's ionisation. -/
theorem pair_formation_energies_equal_at_level (Fq Fm FB Bq Bm qs zs eAB : ℝ) (eeAB : eAB = Fm - Fq + Bq - Bm) :
    Fq + FB - Bq + (qs + zs) * eAB = Fm + FB - Bm + (qs - 1 + zs) * eAB := by
  subst eeAB
  ring

/-- The screening-induced change in the pair's ionisation energy, with the released electron's cloud included and the unscreened mutual term zs·Cs/rs subtracted, is −Cs·ks·(qs + zs·(1 − exp(−ks·rs))/(ks·rs)). -/
theorem screening_change_of_pair_ionisation_energy (qs zs ks rs Cs Wm Wq : ℝ) (hks : 0 < ks) (hrs : 0 < rs) (hCs : 0 < Cs)
    (eWm : Wm = (-Cs) * ks * ((qs - 1) ^ 2 + zs ^ 2) / 2 + (qs - 1) * zs * Cs * exp ((-ks) * rs) / rs)
    (eWq : Wq = (-Cs) * ks * (qs ^ 2 + zs ^ 2) / 2 + qs * zs * Cs * exp ((-ks) * rs) / rs) :
    Wq - Wm - Cs * ks / 2 - zs * Cs / rs = (-Cs) * ks * (qs + zs * (1 - exp ((-ks) * rs)) / (ks * rs)) := by
  subst eWq eWm
  field_simp
  ring

end ChargeTransitionLevelAndScreenedIonisation
